import Mathlib

/-!
# Dispersion relation of linear finite elements for the 1D Helmholtz equation

The scalar field u of a light wave in a uniform lossless slab obeys u″ + k²u = 0, with k the wavenumber in the slab. The equation is discretized with linear finite elements of equal size h and the consistent mass matrix. The nodal values are taken as u_j = cos(jKh), where K is the wavenumber of the wave on the mesh.

In the theorems, s is the product kh, assumed positive, and Cs stands for cos(Kh), the cosine of the phase advance per element. The premise eCs gives its value, Cs = (1 − s²/3)/(1 + s²/6). By the half-angle formula, (1 − Cs)/2 stands for sin²(Kh/2).
-/

open Real

namespace DispersionRelationOfLinearFiniteElements

/-- The given value of cos(Kh) satisfies the interior-node condition 2[1 − cos(Kh)] = ((kh)²/3)[2 + cos(Kh)]. -/
theorem mesh_cosine_satisfies_interior_row (s Cs : ℝ) (hs : 0 < s) (eCs : Cs = (1 - s ^ 2 / 3) / (1 + s ^ 2 / 6)) :
    2 * (1 - Cs) = s ^ 2 / 3 * (2 + Cs) := by
  subst eCs
  field_simp
  ring

/-- For the given value of cos(Kh), the quantity (1 − cos(Kh))/2 equals (kh/2)² divided by 1 + (kh)²/6. -/
theorem half_angle_form_of_mesh_dispersion (s Cs : ℝ) (hs : 0 < s) (eCs : Cs = (1 - s ^ 2 / 3) / (1 + s ^ 2 / 6)) :
    (1 - Cs) / 2 = (s / 2) ^ 2 / (1 + s ^ 2 / 6) := by
  subst eCs
  field_simp
  ring

end DispersionRelationOfLinearFiniteElements
